import Mathlib

/-!
# Reaction probability through a resonant complex, with and without independent formation and decay

A collision proceeds through a resonant complex with one entrance channel, of capture probability p, and n fully transmitting product channels. If formation and decay are independent, the return probability is p²/(n+p) and the reaction probability is pn/(n+p).

Alternatively, the complex has scattering matrix U = VᵀV, averaged over V uniformly distributed on the unitary group U(n+1). With u the entrance-channel diagonal element of U and rr = √(1−p) the entrance barrier's reflection amplitude from outside, the elastic amplitude is rr + pu/(1+rr·u). The symbol ua stands for u/rr, taken real here, so u = ua·rr. With y = |u|²/(1−|u|²), the reaction probability is the ensemble average of p/(1+py), which equals n/(n+2) at p = 1.

These expressions are taken as given; the theorems are algebraic identities between real numbers.
-/

open Real

namespace ReactionProbabilityThroughAResonantComplex

/-- With independent formation and decay, the return probability p²/(n+p) and the reaction probability pn/(n+p) add up to the capture probability p. -/
theorem return_plus_reaction_eq_capture (p n : ℝ) (hp : 0 < p) (hn : 0 < n) :
    p * p / (n + p) + p * n / (n + p) = p := by
  field_simp
  ring

/-- For real u = ua·rr, with rr > 0 and 1 + rr·u ≠ 0, the elastic amplitude rr + (1−rr²)u/(1+rr·u) equals (rr+u)/(1+rr·u). -/
theorem elastic_amplitude_as_single_fraction (rr ua : ℝ) (hrr : 0 < rr) (hne : 1 + rr * ua * rr ≠ 0) :
    rr + (1 - rr ^ 2) * ua * rr / (1 + rr * ua * rr) = (rr + ua * rr) / (1 + rr * ua * rr) := by
  grind

/-- For positive p and y, the factor 1/(1+py) in the averaged reaction probability exceeds its first-order form 1 − py by exactly p²y²/(1+py). -/
theorem reaction_factor_first_order_remainder (p y : ℝ) (hp : 0 < p) (hy : 0 < y) :
    1 / (1 + p * y) - (1 - p * y) = p ^ 2 * y ^ 2 / (1 + p * y) := by
  field_simp
  ring

/-- At p = 1, the ensemble reaction probability n/(n+2) differs from the value n/(n+1) for independent formation and decay by the relative amount −1/(n+2). -/
theorem relative_correction_at_full_capture (n : ℝ) (hn : 0 < n) :
    n / (n + 2) / (n / (n + 1)) - 1 = (-1) / (n + 2) := by
  field_simp
  ring

end ReactionProbabilityThroughAResonantComplex
